import Mathlib

/-!
# Electronegativity, hardness and electrophilicity in the parabolic energy model

A molecule at fixed external potential has vertical ionisation energy Ip and electron affinity Af, both taken positive here. Its energy change P on gaining x electrons is assumed to be the parabola Ip·x(x−1)/2 − Af·x(x+1)/2 through the cation, neutral and anion energies. The electronegativity is (Ip+Af)/2 and the hardness Ip−Af. The uptake xm = (Ip+Af)/(2(Ip−Af)) from a zero-energy electron reservoir is optimal when Ip > Af. Statistical mixtures of neighbouring integer electron numbers instead have energy change −Af·x for 0≤x≤1 and −Ip·x for −1≤x≤0.

For two non-interacting molecules X and Y, ca and cb are their respective electronegativities and ea and eb their hardnesses, all positive. There x counts electrons moved from X to Y, and Wq is the total energy change, the sum of X's parabola at −x and Y's at x.
-/

open Real

namespace ElectronegativityHardnessAndElectrophilicityInThe

/-- At x = −1, with one electron removed, the parabolic energy change equals the ionisation energy Ip. -/
theorem parabola_at_cation_eq_ionisation_energy (Ip Af : ℝ) (hIp : 0 < Ip) (hAf : 0 < Af) :
    Ip * (-1) * ((-1) - 1) / 2 - Af * (-1) * ((-1) + 1) / 2 = Ip := by
  ring

/-- At x = 1, with one electron added, the parabolic energy change equals −Af, minus the electron affinity. -/
theorem parabola_at_anion_eq_neg_electron_affinity (Ip Af : ℝ) (hIp : 0 < Ip) (hAf : 0 < Af) :
    Ip * 1 * (1 - 1) / 2 - Af * 1 * (1 + 1) / 2 = -Af := by
  ring

/-- The parabolic energy change has the form μx + ηx²/2, with chemical potential μ = −(Ip+Af)/2 and hardness η = Ip−Af. -/
theorem parabola_in_chemical_potential_and_hardness (Ip Af x P : ℝ) (hIp : 0 < Ip) (hAf : 0 < Af)
    (eP : P = Ip * x * (x - 1) / 2 - Af * x * (x + 1) / 2) :
    P = (-(Ip + Af)) / 2 * x + (Ip - Af) * x ^ 2 / 2 := by
  subst eP
  ring

/-- The derivative of the parabola with respect to x at the neutral molecule, x = 0, is −(Ip+Af)/2, minus Mulliken's electronegativity. -/
theorem slope_at_neutral_eq_neg_electronegativity (Ip Af : ℝ) (hIp : 0 < Ip) (hAf : 0 < Af) :
    deriv (fun x ↦ Ip * x * (x - 1) / 2 - Af * x * (x + 1) / 2) 0 = (-(Ip + Af)) / 2 := by
  have hder : HasDerivAt (fun x ↦ Ip * x * (x - 1) / 2 - Af * x * (x + 1) / 2) _ 0 :=
    ((((hasDerivAt_id' _).const_mul Ip).fun_mul ((hasDerivAt_id' _).sub_const 1)).div_const 2).fun_sub ((((hasDerivAt_id' _).const_mul Af).fun_mul ((hasDerivAt_id' _).add_const 1)).div_const 2)
  rw [hder.deriv]
  ring

/-- For Ip ≠ Af, the derivative of the parabola with respect to x vanishes at the uptake xm = (Ip+Af)/(2(Ip−Af)). -/
theorem parabola_stationary_at_uptake (Ip Af xm : ℝ) (hIp : 0 < Ip) (hAf : 0 < Af) (hne : 2 * (Ip - Af) ≠ 0)
    (exm : xm = (Ip + Af) / (2 * (Ip - Af))) :
    deriv (fun x ↦ Ip * x * (x - 1) / 2 - Af * x * (x + 1) / 2) xm + 1 = 1 := by
  subst exm
  have hder : HasDerivAt (fun x ↦ Ip * x * (x - 1) / 2 - Af * x * (x + 1) / 2) _ ((Ip + Af) / (2 * (Ip - Af))) :=
    ((((hasDerivAt_id' _).const_mul Ip).fun_mul ((hasDerivAt_id' _).sub_const 1)).div_const 2).fun_sub ((((hasDerivAt_id' _).const_mul Af).fun_mul ((hasDerivAt_id' _).add_const 1)).div_const 2)
  rw [hder.deriv]
  grind

/-- For Ip ≠ Af, one whole electron minus the uptake xm equals (Ip−3Af)/(2(Ip−Af)). -/
theorem one_electron_minus_uptake (Ip Af xm : ℝ) (hIp : 0 < Ip) (hAf : 0 < Af) (hne : 2 * (Ip - Af) ≠ 0)
    (exm : xm = (Ip + Af) / (2 * (Ip - Af))) :
    1 - xm = (Ip - 3 * Af) / (2 * (Ip - Af)) := by
  subst exm
  grind

/-- For Ip ≠ Af, the electrophilicity, which is minus the parabolic energy change at the uptake xm, equals (Ip+Af)²/(8(Ip−Af)). -/
theorem electrophilicity_from_ionisation_energy_and_affinity (Ip Af xm : ℝ) (hIp : 0 < Ip) (hAf : 0 < Af) (hne : 2 * (Ip - Af) ≠ 0)
    (hne1 : 8 * (Ip - Af) ≠ 0) (exm : xm = (Ip + Af) / (2 * (Ip - Af))) :
    -(Ip * xm * (xm - 1) / 2 - Af * xm * (xm + 1) / 2) = (Ip + Af) ^ 2 / (8 * (Ip - Af)) := by
  subst exm
  grind

/-- Moving x electrons from X to Y changes the sum of the two parabolic energies by −(cb−ca)x + (ea+eb)x²/2. -/
theorem transfer_energy_quadratic_form (x ca cb ea eb Wq : ℝ) (hca : 0 < ca) (hcb : 0 < cb) (hea : 0 < ea) (heb : 0 < eb)
    (eWq : Wq = (-ca) * (-x) + ea * x ^ 2 / 2 + ((-cb) * x + eb * x ^ 2 / 2)) :
    Wq = (-(cb - ca)) * x + (ea + eb) * x ^ 2 / 2 := by
  subst eWq
  ring

/-- The derivative of the transfer energy with respect to x vanishes at x = (cb−ca)/(ea+eb), the electronegativity difference divided by the sum of the hardnesses. -/
theorem transfer_energy_stationary_point (ca cb ea eb : ℝ) (hca : 0 < ca) (hcb : 0 < cb) (hea : 0 < ea) (heb : 0 < eb) :
    deriv (fun x ↦ (-ca) * (-x) + ea * x ^ 2 / 2 + ((-cb) * x + eb * x ^ 2 / 2)) ((cb - ca) / (ea + eb)) + 1 = 1 := by
  have hder : HasDerivAt (fun x ↦ (-ca) * (-x) + ea * x ^ 2 / 2 + ((-cb) * x + eb * x ^ 2 / 2)) _ ((cb - ca) / (ea + eb)) :=
    (((hasDerivAt_id' _).fun_neg.const_mul (-ca)).fun_add ((((hasDerivAt_id' _).fun_pow 2).const_mul ea).div_const 2)).fun_add (((hasDerivAt_id' _).const_mul (-cb)).fun_add ((((hasDerivAt_id' _).fun_pow 2).const_mul eb).div_const 2))
  rw [hder.deriv]
  grind

/-- At the transfer x = (cb−ca)/(ea+eb), the total energy change of the two molecules is −(cb−ca)²/(2(ea+eb)). -/
theorem transfer_energy_at_stationary_point (ca cb ea eb : ℝ) (hca : 0 < ca) (hcb : 0 < cb) (hea : 0 < ea) (heb : 0 < eb) :
    (-ca) * (-((cb - ca) / (ea + eb))) + ea * ((cb - ca) / (ea + eb)) ^ 2 / 2 + ((-cb) * ((cb - ca) / (ea + eb)) + eb * ((cb - ca) / (ea + eb)) ^ 2 / 2) = (-(cb - ca) ^ 2) / (2 * (ea + eb)) := by
  field_simp
  ring

/-- The parabola minus the straight line −Af·x of the neutral–anion mixture equals −(Ip−Af)·x(1−x)/2. -/
theorem parabola_minus_neutral_anion_mixture_line (Ip Af x P : ℝ) (hIp : 0 < Ip) (hAf : 0 < Af)
    (eP : P = Ip * x * (x - 1) / 2 - Af * x * (x + 1) / 2) :
    P + Af * x = (-(Ip - Af)) * x * (1 - x) / 2 := by
  subst eP
  ring

/-- The parabola minus the straight line −Ip·x of the neutral–cation mixture equals −(Ip−Af)·(−x)(1+x)/2. -/
theorem parabola_minus_neutral_cation_mixture_line (Ip Af x P : ℝ) (hIp : 0 < Ip) (hAf : 0 < Af)
    (eP : P = Ip * x * (x - 1) / 2 - Af * x * (x + 1) / 2) :
    P + Ip * x = (-(Ip - Af)) * (-x) * (1 + x) / 2 := by
  subst eP
  ring

end ElectronegativityHardnessAndElectrophilicityInThe
